import Mathlib

/-!
# Ratio of the ħ² correction to exchange in the statistical atom

A neutral atom is treated semiclassically in atomic units, with nonrelativistic electrons and chemical potential zero. Where an electron has potential energy V < 0, w = −V is the local Fermi kinetic energy and p = √(2w) is the local Fermi momentum. Each orbital holds g electrons, so the density is n = g·p³/(6π²), or p³/(6π²) per spin state.

Two energy densities are taken as premises. The Dirac exchange energy per volume is −g·p⁴/(8π³). The bulk correction of order ħ² (the Schwinger part) per volume is g·p·∇²V/(48π²), which involves the density of states p/(2π²) at the Fermi level. Away from the nucleus, Poisson's equation gives ∇²V = −4πn.
-/

open Real

namespace RatioOfTheCorrectionToExchange

/-- For w > 0, the derivative of the density per spin state, (√(2w))³/(6π²), with respect to the Fermi kinetic energy w is √(2w)/(2π²). -/
theorem density_of_states_at_fermi_level (w : ℝ) (hw : 0 < w) :
    deriv (fun w ↦ (√(2 * w)) ^ 3 / (6 * π ^ 2)) w = √(2 * w) / (2 * π ^ 2) := by
  have hder : HasDerivAt (fun w ↦ (√(2 * w)) ^ 3 / (6 * π ^ 2)) _ w :=
    ((((hasDerivAt_id' _).const_mul 2).sqrt (by positivity)).fun_pow 3).div_const (6 * π ^ 2)
  rw [hder.deriv]
  field_simp
  ring

/-- For positive p and g, the Schwinger energy density g·p·(−4πn)/(48π²), with n = g·p³/(6π²), divided by the nonzero exchange energy density −g·p⁴/(8π³), equals g/9. -/
theorem schwinger_to_exchange_density_ratio_eq_g_div_nine (p g : ℝ) (hp : 0 < p) (hg : 0 < g) (hne : (-g) * p ^ 4 / (8 * π ^ 3) ≠ 0) :
    g / (48 * π ^ 2) * p * ((-4) * π) * g * p ^ 3 / (6 * π ^ 2) / ((-g) * p ^ 4 / (8 * π ^ 3)) = g / 9 := by
  field_simp
  ring

end RatioOfTheCorrectionToExchange
